import Mathlib

/-!
# Thermal roughening of a crystal facet: couplings and exponents

A crystal facet of height h has energy density (Gs/2)(∇h)² − V·cos(ph), with p = 2π/d, layer spacing d and stiffness Gs. The premises are classical equilibrium at thermal energy kT, small slopes and a weak lattice potential V. The couplings are x = π·kT/(Gs·d²) and y = V·a²/(2·kT), with cutoff length a.

For V = 0, the height-difference variance at large distance r is C(r) = kT/(π·Gs)·ln(r/a). On a rough facet with V > 0, this form holds with Gs the renormalized stiffness; roughening occurs at kT = 2·Gs·d²/π.

Averaging over short waves enlarges the cutoff length to a·exp(l). X0 is the value of x − 2 at l = 0 on the transition trajectory. Diffraction assumes single scattering and Gaussian heights: at perpendicular momentum transfer q, exp(−q²·C(r)/2) ∝ r^(−η). The theorems verify algebra and calculus steps within this model.
-/

open Real

namespace ThermalRougheningOfACrystalFacet

/-- The coefficient kT/(π·Gs) of ln(r/a) in the height-difference variance equals d²/π² times the coupling x = π·kT/(Gs·d²). -/
theorem height_variance_coefficient_in_terms_of_coupling (d Gs kT : ℝ) (hd : 0 < d) (hGs : 0 < Gs) (hkT : 0 < kT) :
    kT / (π * Gs) = d ^ 2 / π ^ 2 * (π * kT / (Gs * d ^ 2)) := by
  field_simp

/-- The damping rate of the lattice potential, p²/2 times the short-wave height variance kT/(2π·Gs) per unit of l, equals the coupling x = π·kT/(Gs·d²). -/
theorem lattice_potential_damping_rate_eq_coupling (d Gs kT : ℝ) (hd : 0 < d) (hGs : 0 < Gs) (hkT : 0 < kT) :
    (2 * π / d) ^ 2 / 2 * kT / (2 * π * Gs) = π * kT / (Gs * d ^ 2) := by
  field_simp

/-- The decay exponent of the pair weight exp(−p²·C(r)/2), which is p²/2 times the variance coefficient kT/(π·Gs), equals twice the coupling x = π·kT/(Gs·d²). -/
theorem pair_weight_exponent_eq_twice_coupling (d Gs kT : ℝ) (hd : 0 < d) (hGs : 0 < Gs) (hkT : 0 < kT) :
    (2 * π / d) ^ 2 / 2 * kT / (π * Gs) = 2 * (π * kT / (Gs * d ^ 2)) := by
  field_simp

/-- Multiplying the prefactor π·p²·y² of the second-order correction to Gs/kT by d²/π, the factor that converts Gs/kT to 1/x, gives 4π²·y². -/
theorem stiffness_correction_prefactor_in_inverse_coupling (y d : ℝ) (hy : 0 < y) (hd : 0 < d) :
    d ^ 2 / π * π * (2 * π / d) ^ 2 * y ^ 2 = 4 * π ^ 2 * y ^ 2 := by
  field_simp
  ring

/-- For X0 > 0 and l > 0, the derivative of X0/(1 + X0·l) with respect to l is minus its square. This function thus satisfies the leading-order flow equation d(x − 2)/dl = −(x − 2)² of the transition trajectory. -/
theorem critical_trajectory_solves_leading_order_flow (l X0 : ℝ) (hl : 0 < l) (hX0 : 0 < X0) :
    deriv (fun l ↦ X0 / (1 + X0 * l)) l = -(X0 / (1 + X0 * l)) ^ 2 := by
  have hder : HasDerivAt (fun l ↦ X0 / (1 + X0 * l)) _ l :=
    (hasDerivAt_const _ X0).fun_div (((hasDerivAt_id' _).const_mul X0).const_add 1) (by positivity)
  rw [hder.deriv]
  field_simp
  ring

/-- At the anti-phase condition q = π/d, the exponent η, given by q²/2 times the variance coefficient d²·x/π², equals x/2. -/
theorem antiphase_exponent_eq_half_coupling (x d : ℝ) (hx : 0 < x) (hd : 0 < d) :
    (π / d) ^ 2 / 2 * (d ^ 2 * x / π ^ 2) = x / 2 := by
  field_simp

/-- Inserting the roughening value kT = 2·Gs·d²/π, with Gs the renormalized stiffness, into the anti-phase exponent η = (π/d)²/2 · kT/(π·Gs) gives 1. -/
theorem antiphase_exponent_eq_one_at_roughening (d Gs : ℝ) (hd : 0 < d) (hGs : 0 < Gs) :
    (π / d) ^ 2 / 2 * (2 * Gs * d ^ 2 / π) / (π * Gs) = 1 := by
  field_simp

end ThermalRougheningOfACrystalFacet
